import Mathlib

/-!
# Voltage shift from weak space charge in a Townsend discharge

A steady one-dimensional Townsend discharge at pressure p fills a gap of width dd. The ionization coefficient is α = Ap·exp(−Bp/E), the cathode yield γ is constant, and α integrates across the gap to Ls = ln(1+1/γ). Weak uniform ion charge gives a field gradient of magnitude g = jj/(eps·mus·Ef) and a leading-order voltage shift −a2·g²·dd³/(24·a1), taken as given. Here jj is the current density, eps the vacuum permittivity, mus the constant ion mobility, and Ef the breakdown field (when differentiating α, the variable field E); a1 = dα/dE and a2 = d²α/dE² at breakdown. Further, aa = Ap, us = Bp/Ef, and ss = g·dd/(2·Ef) is the field tilt. In α, bb = Bp; in the Paschen curve, bb = B and x = p·dd. In the field profile for nonuniform ion charge, x is the distance from the cathode divided by dd.
-/

open Real

namespace VoltageShiftFromWeakSpaceCharge

/-- The derivative of the Townsend ionization coefficient α = aa·exp(−bb/Ef) with respect to the field Ef is α·bb/Ef². -/
theorem ionization_coefficient_deriv_field (aa bb Ef : ℝ) (haa : 0 < aa) (hbb : 0 < bb) (hEf : 0 < Ef) :
    deriv (fun Ef ↦ aa * exp ((-bb) / Ef)) Ef = aa * exp ((-bb) / Ef) * bb / Ef ^ 2 := by
  have hder : HasDerivAt (fun Ef ↦ aa * exp ((-bb) / Ef)) _ Ef :=
    ((hasDerivAt_const _ (-bb)).fun_div (hasDerivAt_id' _) (by positivity)).exp.const_mul aa
  rw [hder.deriv]
  ring

/-- In the special case A/Ls = 10, the Paschen breakdown voltage is bb·x/u with u = ln(10x). Where u ≠ 0, its derivative with respect to the pressure–gap product x is bb·(u − 1)/u². -/
theorem paschen_curve_slope_special_case (x bb : ℝ) (hx : 0 < x) (hbb : 0 < bb) (hne : log (10 * x) ≠ 0)
    (hne1 : (log (10 * x)) ^ 2 ≠ 0) :
    deriv (fun x ↦ bb * x / log (10 * x)) x = bb * (log (10 * x) - 1) / (log (10 * x)) ^ 2 := by
  have hder : HasDerivAt (fun x ↦ bb * x / log (10 * x)) _ x :=
    ((hasDerivAt_id' _).const_mul bb).fun_div (((hasDerivAt_id' _).const_mul 10).log (by positivity)) hne
  rw [hder.deriv]
  field_simp

/-- For positive a1 and a2, the derivative of the leading-order voltage shift with respect to the current density jj is −a2·dd³·jj/(12·a1·eps²·mus²·Ef²). -/
theorem leading_voltage_shift_deriv_current_density (dd a1 a2 Ef jj eps mus : ℝ) (hdd : 0 < dd) (ha1 : 0 < a1) (ha2 : 0 < a2) (hEf : 0 < Ef)
    (hjj : 0 < jj) (heps : 0 < eps) (hmus : 0 < mus) :
    deriv (fun jj ↦ (-a2) * (jj / (eps * mus * Ef)) ^ 2 * dd ^ 3 / (24 * a1)) jj = (-a2) * dd ^ 3 * jj / (12 * a1 * eps ^ 2 * mus ^ 2 * Ef ^ 2) := by
  have hder : HasDerivAt (fun jj ↦ (-a2) * (jj / (eps * mus * Ef)) ^ 2 * dd ^ 3 / (24 * a1)) _ jj :=
    (((((hasDerivAt_id' _).div_const (eps * mus * Ef)).fun_pow 2).const_mul (-a2)).mul_const (dd ^ 3)).div_const (24 * a1)
  rw [hder.deriv]
  ring

/-- Substituting the Townsend-law ratio a2/a1 = (us − 2)/Ef and the gradient g = 2·ss·Ef/dd into the leading-order voltage shift gives −(us − 2)·Ef·dd·ss²/6, where Ef·dd is the breakdown voltage. -/
theorem leading_voltage_shift_in_terms_of_tilt (dd Ef us ss : ℝ) (hdd : 0 < dd) (hEf : 0 < Ef) (hus : 0 < us) (hss : 0 < ss) :
    (-((us - 2) / Ef)) * (2 * ss * Ef / dd) ^ 2 * dd ^ 3 / 24 = (-(us - 2)) * Ef * dd * ss ^ 2 / 6 := by
  field_simp
  ring

/-- The shape function x − exp(−Ls·(1 − x))/Ls of the field profile for nonuniform ion charge has derivative 1 − exp(−Ls·(1 − x)) with respect to x. This expression is the leading-order fraction of the current carried by ions. -/
theorem field_profile_deriv_eq_ion_current_fraction (x Ls : ℝ) (hx : 0 < x) (hLs : 0 < Ls) :
    deriv (fun x ↦ x - exp ((-Ls) * (1 - x)) / Ls) x = 1 - exp ((-Ls) * (1 - x)) := by
  have hder : HasDerivAt (fun x ↦ x - exp ((-Ls) * (1 - x)) / Ls) _ x :=
    (hasDerivAt_id' _).fun_sub ((((hasDerivAt_id' _).const_sub 1).const_mul (-Ls)).exp.div_const Ls)
  rw [hder.deriv]
  field_simp

end VoltageShiftFromWeakSpaceCharge
